import Mathlib

/-!
# Dissolution of a nickel plate in molten tin

A nickel plate dissolves in a well-stirred tin melt. The dissolved nickel concentration (mass per volume of melt) is uniform outside a thin film at the plate. The melt touching the plate is at the solubility p, and the nickel flux through the film is q times the difference between p and the concentration in the bulk melt. The plate outlasts the run, and q, p, the wetted plate area a and the melt volume v stay constant.

Here q is the mass transfer coefficient, b the dissolved nickel concentration at time zero, s the time since the start, and cs the concentration in the bulk melt at time s. The concentration as a function of time is p − (p − b)·exp(−q·a·s/v).
-/

open Real

namespace DissolutionOfANickelPlateIn

/-- The time derivative of the exponential concentration function at time s equals the mass transfer coefficient times the plate area times the undersaturation p − cs, divided by the melt volume. -/
theorem exponential_concentration_satisfies_nickel_balance (q a v s p b cs : ℝ) (hq : 0 < q) (ha : 0 < a) (hv : 0 < v) (hs : 0 < s) (hp : 0 < p)
    (hb : 0 < b) (ecs : cs = p - (p - b) * exp ((-q) * a * s / v)) :
    deriv (fun s ↦ p - (p - b) * exp ((-q) * a * s / v)) s = q * a * (p - cs) / v := by
  subst ecs
  have hder : HasDerivAt (fun s ↦ p - (p - b) * exp ((-q) * a * s / v)) _ s :=
    ((((hasDerivAt_id' _).const_mul ((-q) * a)).div_const v).exp.const_mul (p - b)).const_sub p
  rw [hder.deriv]
  ring

/-- At time zero, the exponential expression for the dissolved nickel concentration equals the initial concentration b. -/
theorem concentration_at_time_zero_eq_initial_value (q a v p b : ℝ) (hq : 0 < q) (ha : 0 < a) (hv : 0 < v) (hp : 0 < p) (hb : 0 < b) :
    p - (p - b) * exp ((-q) * a * 0 / v) = b := by
  norm_num

end DissolutionOfANickelPlateIn
